import Mathlib

/-!
# Fermi-liquid conductance of the symmetric Anderson dot

A particle–hole symmetric Anderson dot couples equally to two wide-band electrodes under symmetric bias. It is assumed to be a Fermi liquid, with temperature and bias small against its renormalised width. The damping, Friedel sum rule, heat capacity and current expressions are taken as given.

Dl is the bare level half-width Δ in theorems containing zz, and otherwise the renormalised half-width Δ̃=zΔ. zz is the quasiparticle weight z, and Gam the zero-frequency opposite-spin vertex Γ. The dimensionless interaction is u=zρΓ, with ρ=1/(πΔ), and Rs is the Wilson ratio R. For temperature T, bias V and Kondo temperature T_K, th=θ=k_BT, v=eV and tk=k_BT_K. In the Fermi-function identity, x and s are an energy and an energy transfer divided by θ; elsewhere x is a level shift. Currents are in units of 2e/h, conductances 2e²/h, spin susceptibilities (gμ_B)², and heat-capacity coefficients k_B².
-/

open Real

namespace FermiLiquidConductanceOfTheSymmetric

/-- For the Fermi function f(x) = 1/(eˣ + 1), the Bose function b(s) = 1/(eˢ − 1) and s > 0, f(x)[1 − f(x − s)] = b(s)[f(x − s) − f(x)]. -/
theorem fermi_product_eq_bose_times_fermi_difference (x s : ℝ) (hs : 0 < s) (hne : exp s - 1 ≠ 0) :
    1 / (exp x + 1) * (1 - 1 / (exp (x - s) + 1)) = (1 / (exp (x - s) + 1) - 1 / (exp x + 1)) / (exp s - 1) := by
  simp only [Real.exp_add, Real.exp_sub, Real.exp_neg]
  field_simp
  ring

/-- The prefactor πΓ²ρ³/(2Δ) of the golden-rule damping relative to Δ equals u²/(2Δ̃²). -/
theorem damping_prefactor_in_renormalised_parameters (Dl zz Gam : ℝ) (hDl : 0 < Dl) (hzz : 0 < zz) (hGam : 0 < Gam) :
    π * Gam ^ 2 / (π * Dl) ^ 3 / (2 * Dl) = (zz * Gam / (π * Dl)) ^ 2 / (2 * (zz * Dl) ^ 2) := by
  field_simp

/-- When the level of one spin is shifted by −x and that of the other by +x, the Friedel occupation of the lowered level has slope (1 + u)/(πΔ̃) with respect to x at x = 0. -/
theorem occupation_slope_under_opposite_level_shifts (Dl zz Gam : ℝ) (hDl : 0 < Dl) (hzz : 0 < zz) (hGam : 0 < Gam) :
    deriv (fun x ↦ 1 / 2 - arctan (((-x) / zz - Gam * x / (π * Dl)) / Dl) / π) 0 = (1 + zz * Gam / (π * Dl)) / (π * zz * Dl) := by
  have hder : HasDerivAt (fun x ↦ 1 / 2 - arctan (((-x) / zz - Gam * x / (π * Dl)) / Dl) / π) _ 0 :=
    (((((hasDerivAt_id' _).fun_neg.div_const zz).fun_sub (((hasDerivAt_id' _).const_mul Gam).div_const (π * Dl))).div_const Dl).arctan.div_const π).const_sub (1 / 2)
  rw [hder.deriv]
  field_simp
  ring

/-- When both spin levels are shifted by x, the charge susceptibility, −2 times the slope of the Friedel occupation per spin at x = 0, equals 2(1 − u)/(πΔ̃). -/
theorem charge_susceptibility_from_friedel_occupation (Dl zz Gam : ℝ) (hDl : 0 < Dl) (hzz : 0 < zz) (hGam : 0 < Gam) :
    (-2) * deriv (fun x ↦ 1 / 2 - arctan ((x / zz - Gam * x / (π * Dl)) / Dl) / π) 0 = 2 * (1 - zz * Gam / (π * Dl)) / (π * zz * Dl) := by
  have hder : HasDerivAt (fun x ↦ 1 / 2 - arctan ((x / zz - Gam * x / (π * Dl)) / Dl) / π) _ 0 :=
    (((((hasDerivAt_id' _).div_const zz).fun_sub (((hasDerivAt_id' _).const_mul Gam).div_const (π * Dl))).div_const Dl).arctan.div_const π).const_sub (1 / 2)
  rw [hder.deriv]
  field_simp
  ring

/-- With spin susceptibility χ_s = (1 + u)/(2πΔ̃) and heat-capacity coefficient γ = (π²/3)·2/(πΔ̃), the Wilson ratio (4π²/3)χ_s/γ equals 1 + u. -/
theorem wilson_ratio_eq_one_add_interaction (Dl u : ℝ) (hDl : 0 < Dl) (hu : 0 < u) :
    4 * π ^ 2 / 3 * ((1 + u) / (2 * π * Dl)) / (π ^ 2 / 3 * 2 / (π * Dl)) = 1 + u := by
  field_simp
  ring

/-- For Δ̃ = 2Rk_BT_K/π, the spin susceptibility R/(2πΔ̃) equals 1/(4k_BT_K), the value that defines the Kondo temperature. -/
theorem spin_susceptibility_in_terms_of_kondo_temperature (Rs tk : ℝ) (hRs : 0 < Rs) (htk : 0 < tk) :
    Rs / (2 * π * (2 * Rs * tk / π)) = 1 / (4 * tk) := by
  field_simp
  ring

/-- The derivative with respect to v of the low-energy current v[1 − (1 + 2u²)(πθ/Δ̃)²/3 − (1 + 5u²)(v/Δ̃)²/12] is 1 − (1 + 2u²)(πθ/Δ̃)²/3 − (1 + 5u²)(v/Δ̃)²/4. -/
theorem differential_conductance_of_low_energy_current (v th Dl u : ℝ) (hv : 0 < v) (hth : 0 < th) (hDl : 0 < Dl) (hu : 0 < u) :
    deriv (fun v ↦ v * (1 - (1 + 2 * u ^ 2) / 3 * (π * th / Dl) ^ 2 - (1 + 5 * u ^ 2) / 12 * (v / Dl) ^ 2)) v = 1 - (1 + 2 * u ^ 2) / 3 * (π * th / Dl) ^ 2 - (1 + 5 * u ^ 2) / 4 * (v / Dl) ^ 2 := by
  have hder : HasDerivAt (fun v ↦ v * (1 - (1 + 2 * u ^ 2) / 3 * (π * th / Dl) ^ 2 - (1 + 5 * u ^ 2) / 12 * (v / Dl) ^ 2)) _ v :=
    (hasDerivAt_id' _).fun_mul (((((hasDerivAt_id' _).div_const Dl).fun_pow 2).const_mul ((1 + 5 * u ^ 2) / 12)).const_sub (1 - (1 + 2 * u ^ 2) / 3 * (π * th / Dl) ^ 2))
  rw [hder.deriv]
  ring

/-- The zero-temperature current 2Δ·arctan(v/(2Δ)) of the non-interacting dot, for which Δ̃ = Δ, has derivative 1/(1 + v²/(4Δ²)) with respect to v. -/
theorem noninteracting_conductance_is_lorentzian (v Dl : ℝ) (hv : 0 < v) (hDl : 0 < Dl) :
    deriv (fun v ↦ 2 * Dl * arctan (v / (2 * Dl))) v = 1 / (1 + v ^ 2 / (4 * Dl ^ 2)) := by
  have hder : HasDerivAt (fun v ↦ 2 * Dl * arctan (v / (2 * Dl))) _ v :=
    ((hasDerivAt_id' _).div_const (2 * Dl)).arctan.const_mul (2 * Dl)
  rw [hder.deriv]
  field_simp
  ring

/-- With u = R − 1 and Δ̃ = 2Rk_BT_K/π, the coefficient c_T of −(T/T_K)² in the conductance equals π⁴[1 + 2(R − 1)²]/(12R²). -/
theorem temperature_coefficient_in_kondo_units (Rs : ℝ) (hRs : 0 < Rs) :
    (1 + 2 * (Rs - 1) ^ 2) / 3 * (π / (2 * Rs / π)) ^ 2 = π ^ 4 * (1 + 2 * (Rs - 1) ^ 2) / (12 * Rs ^ 2) := by
  field_simp
  ring

/-- With u = R − 1 and Δ̃ = 2Rk_BT_K/π, the coefficient c_V of −(eV/(k_BT_K))² in the conductance equals π²[1 + 5(R − 1)²]/(16R²). -/
theorem bias_coefficient_in_kondo_units (Rs : ℝ) (hRs : 0 < Rs) :
    (1 + 5 * (Rs - 1) ^ 2) / 4 / (2 * Rs / π) ^ 2 = π ^ 2 * (1 + 5 * (Rs - 1) ^ 2) / (16 * Rs ^ 2) := by
  field_simp
  ring

/-- The ratio c_V/c_T of the bias and temperature coefficients of the conductance equals (3/(4π²))·[1 + 5(R − 1)²]/[1 + 2(R − 1)²]. -/
theorem ratio_of_bias_to_temperature_coefficient (Rs : ℝ) (hRs : 0 < Rs) (hne : π ^ 4 * (1 + 2 * (Rs - 1) ^ 2) / (12 * Rs ^ 2) ≠ 0)
    (hne1 : 1 + 2 * (Rs - 1) ^ 2 ≠ 0) :
    π ^ 2 * (1 + 5 * (Rs - 1) ^ 2) / (16 * Rs ^ 2) / (π ^ 4 * (1 + 2 * (Rs - 1) ^ 2) / (12 * Rs ^ 2)) = 3 / (4 * π ^ 2) * (1 + 5 * (Rs - 1) ^ 2) / (1 + 2 * (Rs - 1) ^ 2) := by
  field_simp
  ring

end FermiLiquidConductanceOfTheSymmetric
